import Mathlib

/-!
# Schwinger-boson algebra for the Heisenberg bond of two spins

Two spins S with H = J S₁·S₂ (ħ = 1) are each represented by canonical bosons a, b: S⁺ = a†b, S⁻ = b†a, Sᶻ = (n_a − n_b)/2, with n = n_a + n_b = 2S. The bond operator is A = (a₁b₂ − b₁a₂)/2. Taken as given are the on-site relations S⁺S⁻ = n_a(n_b + 1) and S⁻S⁺ = n_b(n_a + 1), the bond identity S₁·S₂ = S² − 2A†A (S² being the number S squared), and S₁·S₂ = L(L + 1)/2 − S(S + 1) for total spin L. All variables are real numbers standing for eigenvalues. In the two-site occupation identity, n1, n2 are the sites' total boson numbers and m1, m2 their Sᶻ values. In the on-site identity, x = n_a and y = n_b. In the bond eigenvalue identity, x = L and s = S.
-/

open Real

namespace SchwingerBosonAlgebraForTheHeisenberg

/-- With n_a = n/2 + Sᶻ and n_b = n/2 − Sᶻ on each site and positive boson numbers n1, n2, the sum n_a1·n_b2 + n_b1·n_a2 equals n1·n2/2 − 2·m1·m2. -/
theorem cross_occupation_sum_in_total_numbers_and_spin_projections (n1 n2 m1 m2 : ℝ) (hn1 : 0 < n1) (hn2 : 0 < n2) :
    (n1 / 2 + m1) * (n2 / 2 - m2) + (n1 / 2 - m1) * (n2 / 2 + m2) = n1 * n2 / 2 - 2 * m1 * m2 := by
  ring

/-- For positive occupations n_a = x and n_b = y, the expression (x − y)²/4 + [x(y + 1) + y(x + 1)]/2 for the squared spin of one site equals n²/4 + n/2, where n = x + y. -/
theorem on_site_spin_squared_in_total_boson_number (x y : ℝ) (hx : 0 < x) (hy : 0 < y) :
    (x - y) ^ 2 / 4 + (x * (y + 1) + y * (x + 1)) / 2 = (x + y) ^ 2 / 4 + (x + y) / 2 := by
  ring

/-- For positive spin S = s and positive total spin L = x, the expression [S² − (L(L + 1)/2 − S(S + 1))]/2 for the eigenvalue of A†A equals (2S − L)(2S + L + 1)/4. -/
theorem bond_eigenvalue_expression_factorizes (x s : ℝ) (hx : 0 < x) (hs : 0 < s) :
    (s ^ 2 - (x * (x + 1) / 2 - s * (s + 1))) / 2 = (2 * s - x) * (2 * s + x + 1) / 4 := by
  ring

end SchwingerBosonAlgebraForTheHeisenberg
